import Mathlib

/-!
# The quartic coupling of the Blume–Capel model in a truncated one-loop flow

The Blume–Capel model has spins −1, 0, 1 on a simple cubic lattice of unit spacing. DD is the crystal field D in units of k_BT. The following are taken as given. At the mean-field critical point the model has a φ⁴ term wφ⁴/24 with w = 18(4 − e^D). With a sharp wave-number cutoff Λ, written bb, the dimensionless quartic coupling g starts at w/(2π²Λ). When lengths are rescaled by e^l, it obeys the truncated one-loop flow equation dg/dl = g − 3g²/2, whose nontrivial fixed point is g* = 2/3. The field u = 1 − g*/g measures the deviation from this point.

ll is the flow parameter l. In the theorem on the running coupling, gg is the initial value of g and grun its value at ll. In the theorem on u, gg is the current value of g.
-/

open Real

namespace TheQuarticCouplingOfTheBlume

/-- For positive cutoff Λ and positive crystal field D, the initial coupling w/(2π²Λ) with w = 18(4 − e^D) equals 9(4 − e^D)/(π²Λ). -/
theorem initial_coupling_from_crystal_field (bb DD : ℝ) (hbb : 0 < bb) (hDD : 0 < DD) :
    18 * (4 - exp DD) / (2 * π ^ 2 * bb) = 9 * (4 - exp DD) / (π ^ 2 * bb) := by
  ring

/-- For an initial coupling g₀ > 0, the running coupling g(l) = g₀e^l/(1 + 3g₀(e^l − 1)/2) satisfies dg/dl = g − 3g²/2 at every l > 0 where its denominator is nonzero. -/
theorem running_coupling_solves_flow_equation (gg ll grun : ℝ) (hgg : 0 < gg) (hll : 0 < ll) (hne : 1 + 3 * gg * (exp ll - 1) / 2 ≠ 0)
    (egrun : grun = gg * exp ll / (1 + 3 * gg * (exp ll - 1) / 2)) :
    deriv (fun ll ↦ gg * exp ll / (1 + 3 * gg * (exp ll - 1) / 2)) ll = grun - 3 * grun ^ 2 / 2 := by
  subst egrun
  have hder : HasDerivAt (fun ll ↦ gg * exp ll / (1 + 3 * gg * (exp ll - 1) / 2)) _ ll :=
    ((hasDerivAt_id' _).exp.const_mul gg).fun_div (((((hasDerivAt_id' _).exp.sub_const 1).const_mul (3 * gg)).div_const 2).const_add 1) hne
  rw [hder.deriv]
  field_simp

/-- For g > 0, the field u = 1 − 2/(3g) satisfies (du/dg)(g − 3g²/2) = −u, that is, du/dl = −u along the flow. -/
theorem irrelevant_field_decays_at_unit_rate (gg : ℝ) (hgg : 0 < gg) :
    deriv (fun gg ↦ 1 - 2 / (3 * gg)) gg * (gg - 3 * gg ^ 2 / 2) = -(1 - 2 / (3 * gg)) := by
  have hder : HasDerivAt (fun gg ↦ 1 - 2 / (3 * gg)) _ gg :=
    ((hasDerivAt_const _ 2).fun_div ((hasDerivAt_id' _).const_mul 3) (by positivity)).const_sub 1
  rw [hder.deriv]
  field_simp
  ring

end TheQuarticCouplingOfTheBlume
